import Mathlib

/-!
# Oxide on the floor of a slot sealed by sputtering

An infinitely long slot with vertical walls, width W and depth H is sealed with sputtered SiO₂. Particles arrive by the cosine law, fly straight and stick where they land. Two thin lips in the original surface plane each advance at half the growth rate on the field, the flat surface far from the slot. At field thickness sf the opening is W − sf; it pinches off at sf = W. Only the lips and original surfaces cast shadows, and the flux is evaluated on the original floor. The coordinate x is the horizontal position measured from the slot's midplane. Relative growth rate means local rate divided by field rate. In the last theorem the floor rises with its film, and t is the thickness at its centre at pinch-off. The theorems verify calculus and algebra steps; the growth rates come from the model.
-/

open Real

namespace OxideOnTheFloorOfA

/-- For positive W, H and sf, the derivative with respect to sf of the thickness at the centre of the floor, √(W² + 4H²) − √((W − sf)² + 4H²), is (W − sf)/√((W − sf)² + 4H²). Before pinch-off, this expression is the relative growth rate there. -/
theorem centre_thickness_deriv_eq_relative_growth_rate (W H sf : ℝ) (hW : 0 < W) (hH : 0 < H) (hsf : 0 < sf)
    (hne : √((W - sf) ^ 2 + 4 * H ^ 2) ≠ 0) :
    deriv (fun sf ↦ √(W ^ 2 + 4 * H ^ 2) - √((W - sf) ^ 2 + 4 * H ^ 2)) sf = (W - sf) / √((W - sf) ^ 2 + 4 * H ^ 2) := by
  have hder : HasDerivAt (fun sf ↦ √(W ^ 2 + 4 * H ^ 2) - √((W - sf) ^ 2 + 4 * H ^ 2)) _ sf :=
    (((((hasDerivAt_id' _).const_sub W).fun_pow 2).add_const (4 * H ^ 2)).sqrt (by positivity)).const_sub (√(W ^ 2 + 4 * H ^ 2))
  rw [hder.deriv]
  ring

/-- For positive W and H, the derivative with respect to W, at fixed H and x, of the floor profile at pinch-off, √(H² + (W/2 − x)²) + √(H² + (W/2 + x)²) − 2√(H² + x²), equals the expression for the relative growth rate at floor position x under an opening of width W. -/
theorem floor_profile_deriv_width_eq_relative_growth_rate (W H x : ℝ) (hW : 0 < W) (hH : 0 < H) (hne : √(H ^ 2 + (W / 2 - x) ^ 2) ≠ 0)
    (hne1 : √(H ^ 2 + (W / 2 + x) ^ 2) ≠ 0) :
    deriv (fun W ↦ √(H ^ 2 + (W / 2 - x) ^ 2) + √(H ^ 2 + (W / 2 + x) ^ 2) - 2 * √(H ^ 2 + x ^ 2)) W = ((W / 2 - x) / √(H ^ 2 + (W / 2 - x) ^ 2) + (W / 2 + x) / √(H ^ 2 + (W / 2 + x) ^ 2)) / 2 := by
  have hder : HasDerivAt (fun W ↦ √(H ^ 2 + (W / 2 - x) ^ 2) + √(H ^ 2 + (W / 2 + x) ^ 2) - 2 * √(H ^ 2 + x ^ 2)) _ W :=
    (((((((hasDerivAt_id' _).div_const 2).sub_const x).fun_pow 2).const_add (H ^ 2)).sqrt (by positivity)).fun_add ((((((hasDerivAt_id' _).div_const 2).add_const x).fun_pow 2).const_add (H ^ 2)).sqrt (by positivity))).sub_const (2 * √(H ^ 2 + x ^ 2))
  rw [hder.deriv]
  ring

/-- The squares of the two sides of the rising-floor bound 2H − t ≤ √(W² + 4(H − t)²) differ, right minus left, by the quadratic 3t² − 4Ht + W². -/
theorem rising_floor_bound_difference_of_squares (W H t : ℝ) (hW : 0 < W) (hH : 0 < H) (ht : 0 < t) :
    W ^ 2 + 4 * (H - t) ^ 2 - (2 * H - t) ^ 2 = 3 * t ^ 2 - 4 * H * t + W ^ 2 := by
  ring

end OxideOnTheFloorOfA
